import Mathlib

/-!
# Strain shift of the Δ₂ valleys and the electron offset of a coherent Si well

A silicon well grows coherently along z = [001] on a relaxed SiGe barrier. Linear elasticity and energy shifts of first order in strain are assumed. The in-plane strain of the well is ep, positive for extension, and rr = C₁₂/C₁₁ is the ratio of its elastic constants. Vanishing normal stress gives the perpendicular strain ε⊥ = −2·rr·ep. The two conduction valleys along z, called Δ₂, shift by Xd·(2·ep + ε⊥) + Xu·ε⊥, where Xd and Xu are the deformation potentials Ξ_d and Ξ_u of the well. The electron offset is the conduction edge of the barrier minus the Δ₂ edge of the well. It consists of unstrained energies, held fixed, and a strain term equal to minus the Δ₂ shift, −2·ep·((1 − rr)·Xd − rr·Xu). The quantities ep, rr, Xd and Xu are taken positive.
-/

open Real

namespace StrainShiftOfTheValleysAnd

/-- With perpendicular strain −2·rr·ep, the Δ₂ shift, Xd times the relative volume change plus Xu times the perpendicular strain, equals 2·ep·((1 − rr)·Xd − rr·Xu). -/
theorem delta2_strain_shift_closed_form (ep Xd Xu rr : ℝ) (hep : 0 < ep) (hXd : 0 < Xd) (hXu : 0 < Xu) (hrr : 0 < rr) :
    Xd * (2 * ep + (-2) * rr * ep) + Xu * ((-2) * rr * ep) = 2 * ep * ((1 - rr) * Xd - rr * Xu) := by
  ring

/-- At fixed ep, rr and Xd, the derivative of the strain term of the electron offset with respect to the deformation potential Xu is 2·rr·ep. -/
theorem offset_strain_term_deriv_xi_u (ep Xd Xu rr : ℝ) (hep : 0 < ep) (hXd : 0 < Xd) (hXu : 0 < Xu) (hrr : 0 < rr) :
    deriv (fun Xu ↦ (-2) * ep * ((1 - rr) * Xd - rr * Xu)) Xu = 2 * rr * ep := by
  have hder : HasDerivAt (fun Xu ↦ (-2) * ep * ((1 - rr) * Xd - rr * Xu)) _ Xu :=
    (((hasDerivAt_id' _).const_mul rr).const_sub ((1 - rr) * Xd)).const_mul ((-2) * ep)
  rw [hder.deriv]
  ring

/-- At fixed ep, rr and Xu, the derivative of the strain term of the electron offset with respect to the deformation potential Xd is −2·(1 − rr)·ep. -/
theorem offset_strain_term_deriv_xi_d (ep Xd Xu rr : ℝ) (hep : 0 < ep) (hXd : 0 < Xd) (hXu : 0 < Xu) (hrr : 0 < rr) :
    deriv (fun Xd ↦ (-2) * ep * ((1 - rr) * Xd - rr * Xu)) Xd = (-2) * (1 - rr) * ep := by
  have hder : HasDerivAt (fun Xd ↦ (-2) * ep * ((1 - rr) * Xd - rr * Xu)) _ Xd :=
    (((hasDerivAt_id' _).const_mul (1 - rr)).sub_const (rr * Xu)).const_mul ((-2) * ep)
  rw [hder.deriv]
  ring

end StrainShiftOfTheValleysAnd
